import Mathlib

/-!
# Oxidation of a silicon wire: radial oxidant profile and comparison with a flat surface

A long silicon wire with core radius a oxidizes inside a concentric oxide of outer radius b; r is the radial coordinate. Transport is radial and quasi-steady, with constant coefficients: kS is the first-order reaction rate constant at the core, hS the transfer coefficient at the outer surface, DS the oxidant's diffusivity in the oxide, and CS its concentration in oxide in equilibrium with the gas. NS counts oxidant molecules consumed per unit volume of silicon, and each volume of silicon becomes OmS volumes of oxide. Reaction, gas transfer and diffusion act in series, with total resistance per unit core area WS = 1/kS + a/(hS·b) + a·ln(b/a)/DS, so the core recedes at speed (CS/NS)/WS. For a flat surface under oxide of thickness x, the resistance is 1/kS + 1/hS + x/DS. In the theorems, log is the natural logarithm.
-/

open Real

namespace OxidationOfASiliconWireRadial

/-- The concentration profile C(r) = CS/(kS·WS) · (1 + kS·a·ln(r/a)/DS), with WS written out and nonzero, satisfies DS·C′(b) = hS·(CS − C(b)). At the outer surface, the inward diffusive flux equals the flux entering from the gas. -/
theorem log_profile_satisfies_outer_boundary_condition (a b kS hS DS CS : ℝ) (ha : 0 < a) (hb : 0 < b) (hkS : 0 < kS) (hhS : 0 < hS)
    (hDS : 0 < DS) (hCS : 0 < CS)
    (hne : kS * (1 / kS + a / (hS * b) + a * log (b / a) / DS) ≠ 0) :
    DS * deriv (fun r ↦ CS / (kS * (1 / kS + a / (hS * b) + a * log (b / a) / DS)) * (1 + kS * a * log (r / a) / DS)) b = hS * (CS - CS / (kS * (1 / kS + a / (hS * b) + a * log (b / a) / DS)) * (1 + kS * a * log (b / a) / DS)) := by
  have hder : HasDerivAt (fun r ↦ CS / (kS * (1 / kS + a / (hS * b) + a * log (b / a) / DS)) * (1 + kS * a * log (r / a) / DS)) _ b :=
    ((((((hasDerivAt_id' _).div_const a).log (by positivity)).const_mul (kS * a)).div_const DS).const_add 1).const_mul (CS / (kS * (1 / kS + a / (hS * b) + a * log (b / a) / DS)))
  rw [hder.deriv]
  grind

/-- The thickening rate of a flat oxide, OmS times the recession speed (CS/NS)/(1/kS + 1/hS + x/DS), equals the Deal–Grove expression B/(A + 2x) with A = 2·DS·(1/kS + 1/hS) and B = 2·DS·CS/(NS/OmS). -/
theorem flat_oxide_growth_rate_has_deal_grove_form (x kS hS DS CS NS OmS : ℝ) (hx : 0 < x) (hkS : 0 < kS) (hhS : 0 < hS) (hDS : 0 < DS)
    (hCS : 0 < CS) (hNS : 0 < NS) (hOmS : 0 < OmS) :
    OmS * (CS / NS) / (1 / kS + 1 / hS + x / DS) = 2 * DS * CS / (NS / OmS) / (2 * DS * (1 / kS + 1 / hS) + 2 * x) := by
  field_simp

/-- At equal oxide thickness b − a and equal coefficients, the resistance of the flat surface minus the resistance WS of the wire is the sum of a gas-transfer term (1 − a/b)/hS and a diffusion term (b − a − a·ln(b/a))/DS. -/
theorem flat_minus_wire_resistance_at_equal_thickness (a b kS hS DS WS : ℝ) (ha : 0 < a) (hb : 0 < b) (hkS : 0 < kS) (hhS : 0 < hS)
    (hDS : 0 < DS) (eWS : WS = 1 / kS + a / (hS * b) + a * log (b / a) / DS) :
    1 / kS + 1 / hS + (b - a) / DS - WS = (1 - a / b) / hS + (b - a - a * log (b / a)) / DS := by
  subst eWS
  ring

end OxidationOfASiliconWireRadial
